import Mathlib

/-!
# Silica precipitation threshold of hexafluorosilicate liquor: free and total fluoride

Hexafluorosilicate hydrolyses in an ideal solution at equilibrium: SiF₆²⁻ + 4 H₂O = Si(OH)₄ + 4 H⁺ + 6 F⁻, with constant kk. Concentrations are divided by 1 mol/L; hh = [H⁺], f = [F⁻], and SS is the solubility of silica. For a just-saturated liquor without solid, the mass balances fix cc = [SiF₆²⁻] and TT, the total fluoride not bound to silicon, f + [HF] + 2[HF₂⁻]. With ka the acid constant of HF, k2 the constant of HF + F⁻ = HF₂⁻, and x = hh/ka, one has [HF] = x·f and [HF₂⁻] = k2·x·f². Silica precipitates when the test ratio Ω = kk·cc/(SS·hh⁴·f⁶) exceeds 1. At the threshold Ω = 1, write f = y² and AA = (kk·cc/SS)^(1/4)/ka, so x = AA/y³; Θ(y) is the total fluoride required there. All variables are positive.
-/

open Real

namespace SilicaPrecipitationThresholdOfHexafluorosilicateLiquor

/-- Evaluated at f = ka·TT/hh, the free fluoride that corresponds to [HF] = TT, the test ratio equals kk·cc·hh²/(SS·ka⁶·TT⁶). -/
theorem test_ratio_with_hf_equal_to_total_fluoride (cc SS TT ka kk hh : ℝ) (hcc : 0 < cc) (hSS : 0 < SS) (hTT : 0 < TT) (hka : 0 < ka)
    (hkk : 0 < kk) (hhh : 0 < hh) :
    kk * cc / (SS * hh ^ 4 * (ka * TT / hh) ^ 6) = kk * cc * hh ^ 2 / (SS * ka ^ 6 * TT ^ 6) := by
  field_simp

/-- At the threshold, where f = y² and x = AA/y³, the total fluoride f + [HF] + 2[HF₂⁻] equals Θ(y) = y² + AA/y + 2·k2·AA·y. -/
theorem total_fluoride_required_at_threshold (k2 AA y : ℝ) (hk2 : 0 < k2) (hAA : 0 < AA) (hy : 0 < y) :
    y ^ 2 + AA / y ^ 3 * y ^ 2 + 2 * k2 * (AA / y ^ 3) * (y ^ 2) ^ 2 = y ^ 2 + AA / y + 2 * k2 * AA * y := by
  field_simp

/-- The required total fluoride satisfies y·dΘ/dy = 2f − [HF] + 2[HF₂⁻], with the concentrations taken at the threshold. -/
theorem required_fluoride_derivative_in_terms_of_species (k2 AA y : ℝ) (hk2 : 0 < k2) (hAA : 0 < AA) (hy : 0 < y) :
    y * deriv (fun y ↦ y ^ 2 + AA / y + 2 * k2 * AA * y) y = 2 * y ^ 2 - AA / y ^ 3 * y ^ 2 + 2 * k2 * (AA / y ^ 3) * (y ^ 2) ^ 2 := by
  have hder : HasDerivAt (fun y ↦ y ^ 2 + AA / y + 2 * k2 * AA * y) _ y :=
    (((hasDerivAt_id' _).fun_pow 2).fun_add ((hasDerivAt_const _ AA).fun_div (hasDerivAt_id' _) (by positivity))).fun_add ((hasDerivAt_id' _).const_mul (2 * k2 * AA))
  rw [hder.deriv]
  field_simp
  ring

/-- The difference between the required total fluoride Θ(y) and the available total fluoride TT, multiplied by y, equals the cubic y³ + 2·k2·AA·y² − TT·y + AA. -/
theorem required_minus_available_fluoride_as_cubic (TT k2 AA y : ℝ) (hTT : 0 < TT) (hk2 : 0 < k2) (hAA : 0 < AA) (hy : 0 < y) :
    y * (y ^ 2 + AA / y + 2 * k2 * AA * y - TT) = y ^ 3 + 2 * k2 * AA * y ^ 2 - TT * y + AA := by
  field_simp
  ring

end SilicaPrecipitationThresholdOfHexafluorosilicateLiquor
